import Mathlib

/-!
# Wafer Balance and Mean Time on a Four-Step InP Laser Line with Breakage

Wafers for InP lasers travel in carriers through four steps, epitaxy, ridge etch, thinning and back metal, each visited once. Some wafers break on the way. The line is in a steady state, and carrier times are statistically independent of breakage. A broken wafer is booked out when its carrier leaves the step, and an emptied carrier still runs to the end.

The wafer start rate, in wafers per unit time, is q. For the steps in this order, t1, t2, t3 and t4 are the mean times of a carrier at the step, queue included, and a1, a2, a3 and a4 are the fractions of the wafers entering the step that survive it. The fractions of started wafers that enter the four steps are therefore 1, a1, a1·a2 and a1·a2·a3, and the fraction a1·a2·a3·a4 completes the route.
-/

open Real

namespace WaferBalanceAndMeanTimeOn

/-- The rates at which wafers break at the four steps and the rate at which good wafers leave the line add up to the wafer start rate. -/
theorem breakage_rates_add_good_output_rate_eq_start_rate (q a1 a2 a3 a4 : ℝ) (hq : 0 < q) (ha1 : 0 < a1) (ha2 : 0 < a2) (ha3 : 0 < a3)
    (ha4 : 0 < a4) :
    q * (1 - a1) + q * a1 * (1 - a2) + q * a1 * a2 * (1 - a3) + q * a1 * a2 * a3 * (1 - a4) + q * a1 * a2 * a3 * a4 = q := by
  ring

/-- The mean time on the line per started wafer, added up over the wafers broken at each step and those that complete the route, equals the sum of the mean step times, each weighted by the fraction of started wafers that enter the step. -/
theorem mean_time_by_wafer_fate_eq_sum_entering_fraction_mul_step_time (t1 t2 t3 t4 a1 a2 a3 a4 : ℝ) (ht1 : 0 < t1) (ht2 : 0 < t2) (ht3 : 0 < t3) (ht4 : 0 < t4)
    (ha1 : 0 < a1) (ha2 : 0 < a2) (ha3 : 0 < a3) (ha4 : 0 < a4) :
    (1 - a1) * t1 + a1 * (1 - a2) * (t1 + t2) + a1 * a2 * (1 - a3) * (t1 + t2 + t3) + a1 * a2 * a3 * (1 - a4) * (t1 + t2 + t3 + t4) + a1 * a2 * a3 * a4 * (t1 + t2 + t3 + t4) = t1 + a1 * t2 + a1 * a2 * t3 + a1 * a2 * a3 * t4 := by
  ring

end WaferBalanceAndMeanTimeOn
